import Mathlib

/-!
# Dipole force on a two-level atom: dressed-level populations and momentum diffusion

A two-level atom with spontaneous decay rate Ga is in a laser field with Rabi frequency Om > 0 and detuning de (laser minus atomic frequency). The rotating-wave approximation is used and recoil is neglected. The dressed levels have energies ±ħ·Ws/2, with Ws = √(Om² + de²), and feel forces ∓ħa·Om·(dWs/dOm)/2, where a = ∇Om/Om. The upper level has ground-state weight cc = cos²θ and excited-state weight ss = sin²θ. For Ga ≪ Ws, coherences are dropped, and spontaneous emission transfers population from upper to lower at rate Ga·ss², and back at rate Ga·cc². The population difference, upper minus lower, relaxes at rate gp to its steady value qs. In the optical Bloch equations, which keep coherences, Ls = de² + Ga²/4, Ss = Om²/(2Ls) is the saturation parameter, and X0 is the steady expectation of σx = |e⟩⟨g| + |g⟩⟨e|.
-/

open Real

namespace DipoleForceOnATwoLevel

/-- At fixed detuning, the dressed splitting Ws = √(Om² + de²) satisfies Om·dWs/dOm = Om²/Ws. -/
theorem rabi_frequency_mul_deriv_dressed_splitting (Om de Ws : ℝ) (hOm : 0 < Om) (hne : Ws ≠ 0) (eWs : Ws = √(Om ^ 2 + de ^ 2)) :
    Om * deriv (fun Om ↦ √(Om ^ 2 + de ^ 2)) Om = Om ^ 2 / Ws := by
  subst eWs
  have hder : HasDerivAt (fun Om ↦ √(Om ^ 2 + de ^ 2)) _ Om :=
    (((hasDerivAt_id' _).fun_pow 2).add_const (de ^ 2)).sqrt (by positivity)
  rw [hder.deriv]
  ring

/-- With cc = (1 + de/Ws)/2 and ss = (1 − de/Ws)/2, the two transfer rates between the dressed levels add up to the relaxation rate gp = Ga·(Om² + 2de²)/(2Ws²). -/
theorem sum_of_transfer_rates_eq_relaxation_rate (Om Ga de Ws cc gp ss : ℝ) (hOm : 0 < Om) (hGa : 0 < Ga) (hne : Ws ≠ 0)
    (hne1 : 2 * Ws ^ 2 ≠ 0) (eWs : Ws = √(Om ^ 2 + de ^ 2)) (ecc : cc = (1 + de / Ws) / 2)
    (egp : gp = Ga * (Om ^ 2 + 2 * de ^ 2) / (2 * Ws ^ 2)) (ess : ss = (1 - de / Ws) / 2) :
    Ga * (cc ^ 2 + ss ^ 2) = gp := by
  subst ess egp ecc eWs
  grind

/-- The difference of the two transfer rates divided by their sum, (cc² − ss²)/(cc² + ss²), equals the steady population difference qs = 2de·Ws/(Om² + 2de²). -/
theorem transfer_rate_asymmetry_eq_steady_population_difference (Om de Ws cc qs ss : ℝ) (hOm : 0 < Om) (hne : Ws ≠ 0) (hne1 : Om ^ 2 + 2 * de ^ 2 ≠ 0)
    (hne2 : cc ^ 2 + ss ^ 2 ≠ 0) (eWs : Ws = √(Om ^ 2 + de ^ 2))
    (ecc : cc = (1 + de / Ws) / 2) (eqs : qs = 2 * de * Ws / (Om ^ 2 + 2 * de ^ 2))
    (ess : ss = (1 - de / Ws) / 2) :
    (cc ^ 2 - ss ^ 2) / (cc ^ 2 + ss ^ 2) = qs := by
  subst ess eqs ecc eWs
  grind

/-- For the Bloch steady-state value X0 = de·Om/(Ls·(1 + Ss)), the mean force in units of ħa, −Om·X0/2, equals −de·Ss/(1 + Ss). -/
theorem bloch_steady_force_in_terms_of_saturation (Om Ga de Ls Ss X0 : ℝ) (hOm : 0 < Om) (hGa : 0 < Ga) (hne : 2 * Ls ≠ 0)
    (hne1 : Ls * (1 + Ss) ≠ 0) (hne2 : 1 + Ss ≠ 0) (eLs : Ls = de ^ 2 + Ga ^ 2 / 4)
    (eSs : Ss = Om ^ 2 / (2 * Ls)) (eX0 : X0 = de * Om / (Ls * (1 + Ss))) :
    (-Om) * X0 / 2 = (-de) * Ss / (1 + Ss) := by
  subst eX0 eSs eLs
  field_simp

/-- The steady population difference satisfies 1 − qs² = Om⁴/(Om² + 2de²)². -/
theorem one_sub_sq_steady_population_difference (Om de Ws qs : ℝ) (hOm : 0 < Om) (hne : Om ^ 2 + 2 * de ^ 2 ≠ 0)
    (hne1 : (Om ^ 2 + 2 * de ^ 2) ^ 2 ≠ 0) (eWs : Ws = √(Om ^ 2 + de ^ 2))
    (eqs : qs = 2 * de * Ws / (Om ^ 2 + 2 * de ^ 2)) :
    1 - qs ^ 2 = Om ^ 4 / (Om ^ 2 + 2 * de ^ 2) ^ 2 := by
  subst eqs eWs
  field_simp
  rw [Real.sq_sqrt (by positivity)]
  ring

/-- The steady force variance (Om·(dWs/dOm)/2)²·(1 − qs²) divided by the relaxation rate gp equals Om⁸/(2Ga·(Om² + 2de²)³). This quotient is the momentum diffusion coefficient along the gradient due to jumps between the dressed levels, in units of ħ²a². -/
theorem force_variance_div_relaxation_rate (Om Ga de Ws gp qs : ℝ) (hOm : 0 < Om) (hGa : 0 < Ga) (hne : 2 * Ws ^ 2 ≠ 0)
    (hne1 : Om ^ 2 + 2 * de ^ 2 ≠ 0) (hne2 : gp ≠ 0)
    (hne3 : 2 * Ga * (Om ^ 2 + 2 * de ^ 2) ^ 3 ≠ 0) (eWs : Ws = √(Om ^ 2 + de ^ 2))
    (egp : gp = Ga * (Om ^ 2 + 2 * de ^ 2) / (2 * Ws ^ 2))
    (eqs : qs = 2 * de * Ws / (Om ^ 2 + 2 * de ^ 2)) :
    (Om * deriv (fun Om ↦ √(Om ^ 2 + de ^ 2)) Om / 2) ^ 2 * (1 - qs ^ 2) / gp = Om ^ 8 / (2 * Ga * (Om ^ 2 + 2 * de ^ 2) ^ 3) := by
  subst eqs egp eWs
  have hder : HasDerivAt (fun Om ↦ √(Om ^ 2 + de ^ 2)) _ Om :=
    (((hasDerivAt_id' _).fun_pow 2).add_const (de ^ 2)).sqrt (by positivity)
  rw [hder.deriv]
  field_simp
  rw [Real.sq_sqrt (by positivity)]
  ring

end DipoleForceOnATwoLevel
